import Mathlib

/-!
# Site occupancies and spinodal quadratic of an AlGaInAs film

In a film of AlAs, GaAs and InAs, the cations Al (1), Ga (2) and In (3) randomly occupy one sublattice. t > 0 is the gas constant times the temperature.

Each site follows a Boltzmann distribution: u1, u2 and u3 are the molar energies of the three species on a site, including their exchange potentials, qsum is the sum of the Boltzmann factors exp(−uᵢ/t), and p1 and p2 are the occupancies by Al and Ga.

In the regular solution model, wa, wb and wc are the constant coefficients of the mole fraction products Al–Ga, Al–In and Ga–In in the molar Gibbs energy of mixing. The spinodal, the limit of stability against small composition changes, is the larger root of a quadratic in t, if positive. x is the Al fraction of the cations in a film without In, and 1 − x is the Ga fraction.
-/

open Real

namespace SiteOccupanciesAndSpinodalQuadraticOf

/-- The derivative of the Al occupancy with respect to the energy of Al on the site, at fixed energies of Ga and In, is −p1(1 − p1)/t. -/
theorem deriv_occupancy_wrt_own_energy (t u1 u2 u3 qsum p1 : ℝ) (ht : 0 < t)
    (eqsum : qsum = exp ((-u1) / t) + exp ((-u2) / t) + exp ((-u3) / t))
    (ep1 : p1 = exp ((-u1) / t) / qsum) :
    deriv (fun u1 ↦ exp ((-u1) / t) / (exp ((-u1) / t) + exp ((-u2) / t) + exp ((-u3) / t))) u1 = (-p1) * (1 - p1) / t := by
  subst ep1 eqsum
  have hder : HasDerivAt (fun u1 ↦ exp ((-u1) / t) / (exp ((-u1) / t) + exp ((-u2) / t) + exp ((-u3) / t))) _ u1 :=
    ((hasDerivAt_id' _).fun_neg.div_const t).exp.fun_div ((((hasDerivAt_id' _).fun_neg.div_const t).exp.add_const (exp ((-u2) / t))).add_const (exp ((-u3) / t))) (by positivity)
  rw [hder.deriv]
  field_simp
  ring

/-- The derivative of the Al occupancy with respect to the energy of Ga on the site, at fixed energies of Al and In, is p1·p2/t. -/
theorem deriv_occupancy_wrt_other_energy (t u1 u2 u3 qsum p1 p2 : ℝ) (ht : 0 < t)
    (eqsum : qsum = exp ((-u1) / t) + exp ((-u2) / t) + exp ((-u3) / t))
    (ep1 : p1 = exp ((-u1) / t) / qsum) (ep2 : p2 = exp ((-u2) / t) / qsum) :
    deriv (fun u2 ↦ exp ((-u1) / t) / (exp ((-u1) / t) + exp ((-u2) / t) + exp ((-u3) / t))) u2 = p1 * p2 / t := by
  subst ep2 ep1 eqsum
  have hder : HasDerivAt (fun u2 ↦ exp ((-u1) / t) / (exp ((-u1) / t) + exp ((-u2) / t) + exp ((-u3) / t))) _ u2 :=
    (hasDerivAt_const _ (exp ((-u1) / t))).fun_div ((((hasDerivAt_id' _).fun_neg.div_const t).exp.const_add (exp ((-u1) / t))).add_const (exp ((-u3) / t))) (by positivity)
  rw [hder.deriv]
  field_simp
  ring

/-- At zero In fraction, the ternary spinodal quadratic equals t(t − 2·wa·x(1 − x)). -/
theorem spinodal_quadratic_without_indium (x t wa wb wc : ℝ) (hx : 0 < x) (ht : 0 < t) :
    t ^ 2 - 2 * t * (wa * x * (1 - x) + wb * x * (1 - x - (1 - x)) + wc * (1 - x) * (1 - x - (1 - x))) + x * (1 - x) * (1 - x - (1 - x)) * (2 * (wa * wb + wa * wc + wb * wc) - wa ^ 2 - wb ^ 2 - wc ^ 2) = t * (t - 2 * wa * x * (1 - x)) := by
  ring

end SiteOccupanciesAndSpinodalQuadraticOf
